import Mathlib

/-!
# Height error of an optical level sensor from multiple reflections in a film

A level sensor sends a collimated beam obliquely onto a film with flat, parallel interfaces and finds the surface height from the centroid of the reflected light. All emerging beams are collected and their powers add incoherently. Light reflected inside the film makes the surface look too low. This height error is given in units of δ, the apparent depth that each round trip in the film adds.

Relative to the incident power, p1 is the power reflected from the top of the film and p2 the power that emerges after one reflection at the bottom. Each further round trip multiplies the emerging power by x. The height error is then p2 / ((1 − x)(p1(1 − x) + p2)). The power reflectance of the top interface is r. For a lossless film on a perfect mirror, p1 = r, p2 = (1 − r)² and x = r.
-/

open Real

namespace HeightErrorOfAnOpticalLevel

/-- At fixed p1 and p2, the derivative of the height error (in units of δ) with respect to the round-trip factor x, taken at x = 0, is f(2 − f). Here f = p2/(p1 + p2) is the bottom reflection's share of the power in the first two beams. -/
theorem deriv_height_error_at_zero_round_trip_factor (p1 p2 : ℝ) (hp1 : 0 < p1) (hp2 : 0 < p2) (hne : (1 - 0) * (p1 * (1 - 0) + p2) ≠ 0) :
    deriv (fun x ↦ p2 / ((1 - x) * (p1 * (1 - x) + p2))) 0 = p2 / (p1 + p2) * (2 - p2 / (p1 + p2)) := by
  have hder : HasDerivAt (fun x ↦ p2 / ((1 - x) * (p1 * (1 - x) + p2))) _ 0 :=
    (hasDerivAt_const _ p2).fun_div (((hasDerivAt_id' _).const_sub 1).fun_mul ((((hasDerivAt_id' _).const_sub 1).const_mul p1).add_const p2)) (by positivity)
  rw [hder.deriv]
  field_simp
  ring

/-- For a lossless film on a perfect mirror, the height error is exactly δ, whatever the top reflectance r between 0 and 1. -/
theorem height_error_lossless_film_on_perfect_mirror (r : ℝ) (hr : 0 < r) (hne : (1 - r) * (r * (1 - r) + (1 - r) ^ 2) ≠ 0) :
    (1 - r) ^ 2 / ((1 - r) * (r * (1 - r) + (1 - r) ^ 2)) = 1 := by
  grind

end HeightErrorOfAnOpticalLevel
